import Mathlib

/-!
# View factors of coaxial discs and gas return from a cylindrical cup

Molecules move without colliding with each other and leave surfaces by the cosine law.

Two coaxial discs lie in the planes z1 < z2. Their rims lie on a sphere of radius rho centred on the axis at z = 0, so their squared radii are rho² − z1² and rho² − z2². π·Pz is the area of disc 1 times its view factor to disc 2.

A cylindrical cup has an open mouth, where gas enters uniformly. Side wall and base each emit uniformly, in steady state, and re-emit an arriving molecule with probability rs. Fs is the view factor from mouth to base, qs that from side wall to mouth. The fraction of entering molecules that returns through the mouth is

rs·Fs² + rs·qs·(1 − Fs)·(1 + rs·Fs)² / (1 − rs + rs·qs·(2 − rs·(1 − Fs))).
-/

open Real

namespace ViewFactorsOfCoaxialDiscsAnd

/-- Pz satisfies a quadratic equation whose coefficients are the product of the squared disc radii and the sum of the squared radii and the squared distance between the discs. -/
theorem disc_exchange_quadratic (rho z1 z2 Pz : ℝ) (hrho : 0 < rho) (hz1 : 0 < z1) (hz2 : 0 < z2)
    (ePz : Pz = (rho + z1) * (rho - z2)) :
    Pz ^ 2 + (rho ^ 2 - z1 ^ 2) * (rho ^ 2 - z2 ^ 2) = (rho ^ 2 - z1 ^ 2 + (rho ^ 2 - z2 ^ 2) + (z2 - z1) ^ 2) * Pz := by
  subst ePz
  ring

/-- For a cup whose side wall and base re-emit every molecule (rs = 1), the formula for the returned fraction gives 1. -/
theorem returned_fraction_eq_one_of_nonsticking_cup (Fs qs : ℝ) (hFs : 0 < Fs) (hqs : 0 < qs) (hne : 1 - 1 + 1 * qs * (2 - 1 * (1 - Fs)) ≠ 0) :
    1 * Fs ^ 2 + 1 * qs * (1 - Fs) * (1 + 1 * Fs) ^ 2 / (1 - 1 + 1 * qs * (2 - 1 * (1 - Fs))) = 1 := by
  grind

/-- When the view factor from mouth to base is set to 1, the formula for the returned fraction gives the re-emission probability rs. -/
theorem returned_fraction_eq_reemission_of_view_factor_one (qs rs : ℝ) (hqs : 0 < qs) (hrs : 0 < rs)
    (hne : 1 - rs + rs * qs * (2 - rs * (1 - 1)) ≠ 0) :
    rs * 1 ^ 2 + rs * qs * (1 - 1) * (1 + rs * 1) ^ 2 / (1 - rs + rs * qs * (2 - rs * (1 - 1))) = rs := by
  ring

end ViewFactorsOfCoaxialDiscsAnd
